import Mathlib

/-!
# Occupation factors and photon mode density for band-to-band transitions

An electron passes between a valence-band state 1 and a conduction-band state 2 in thermal equilibrium. Their energies divided by k_BT are x1 and x2, the common Fermi level divided by k_BT is m, and f1 and f2 are the Fermi–Dirac occupations.

The photons occupy an isotropic, lossless medium. Es is the photon energy, fr the frequency, hs the Planck constant and cs the vacuum speed of light. The refractive index is modelled as ns = p + q·Es², with p the constant term and q the coefficient of Es², both positive; ngs is the group index. With two polarisations, the number of modes per unit volume below wavenumber k = 2π·ns·Es/(hs·cs) is taken as k³/(3π²). Gs is the mode density per unit volume and unit photon energy.
-/

open Real

namespace OccupationFactorsAndPhotonModeDensity

/-- For two states sharing one Fermi level, the ratio of the upward occupation factor f1(1 − f2) to the downward factor f2(1 − f1) is the exponential of their energy difference divided by k_BT. -/
theorem equilibrium_occupation_ratio_eq_exp (x1 x2 m f1 f2 : ℝ) (hne : f2 * (1 - f1) ≠ 0) (ef1 : f1 = 1 / (exp (x1 - m) + 1))
    (ef2 : f2 = 1 / (exp (x2 - m) + 1)) :
    f1 * (1 - f2) / (f2 * (1 - f1)) = exp (x2 - x1) := by
  subst ef2 ef1
  simp only [Real.exp_add, Real.exp_sub, Real.exp_neg]
  field_simp
  ring

/-- For the model index, the derivative of the number of modes per unit volume with respect to photon energy is 8π times the squared index, the group index and the squared photon energy, divided by the cubes of the Planck constant and the vacuum speed of light. -/
theorem deriv_mode_count_energy_eq_mode_density (Es hs cs p q ns ngs Gs : ℝ) (hEs : 0 < Es) (hhs : 0 < hs) (hcs : 0 < cs) (hp : 0 < p)
    (hq : 0 < q) (ens : ns = p + q * Es ^ 2)
    (engs : ngs = ns + Es * deriv (fun Es ↦ p + q * Es ^ 2) Es)
    (eGs : Gs = 8 * π * ns ^ 2 * ngs * Es ^ 2 / (hs ^ 3 * cs ^ 3)) :
    deriv (fun Es ↦ (2 * π * (p + q * Es ^ 2) * Es / (hs * cs)) ^ 3 / (3 * π ^ 2)) Es = Gs := by
  subst eGs engs ens
  have hder1 : HasDerivAt (fun Es ↦ (2 * π * (p + q * Es ^ 2) * Es / (hs * cs)) ^ 3 / (3 * π ^ 2)) _ Es :=
    ((((((((hasDerivAt_id' _).fun_pow 2).const_mul q).const_add p).const_mul (2 * π)).fun_mul (hasDerivAt_id' _)).div_const (hs * cs)).fun_pow 3).div_const (3 * π ^ 2)
  have hder2 : HasDerivAt (fun Es ↦ p + q * Es ^ 2) _ Es :=
    (((hasDerivAt_id' _).fun_pow 2).const_mul q).const_add p
  rw [hder1.deriv, hder2.deriv]
  grind

/-- For the model index, the photon energy times the mode density per unit volume and unit frequency is 8π times the squared index, the group index and the cubed photon energy, divided by the square of the Planck constant and the cube of the vacuum speed of light. -/
theorem photon_energy_mul_mode_density_per_frequency (hs cs p q fr : ℝ) (hhs : 0 < hs) (hcs : 0 < cs) (hp : 0 < p) (hq : 0 < q) (hfr : 0 < fr) :
    hs * fr * deriv (fun fr ↦ (2 * π * (p + q * (hs * fr) ^ 2) * (hs * fr) / (hs * cs)) ^ 3 / (3 * π ^ 2)) fr = 8 * π * (p + q * (hs * fr) ^ 2) ^ 2 * (p + q * (hs * fr) ^ 2 + hs * fr * deriv (fun Es ↦ p + q * Es ^ 2) (hs * fr)) * (hs * fr) ^ 3 / (hs ^ 2 * cs ^ 2 * cs) := by
  have hder1 : HasDerivAt (fun fr ↦ (2 * π * (p + q * (hs * fr) ^ 2) * (hs * fr) / (hs * cs)) ^ 3 / (3 * π ^ 2)) _ fr :=
    (((((((((hasDerivAt_id' _).const_mul hs).fun_pow 2).const_mul q).const_add p).const_mul (2 * π)).fun_mul ((hasDerivAt_id' _).const_mul hs)).div_const (hs * cs)).fun_pow 3).div_const (3 * π ^ 2)
  have hder2 : HasDerivAt (fun Es ↦ p + q * Es ^ 2) _ (hs * fr) :=
    (((hasDerivAt_id' _).fun_pow 2).const_mul q).const_add p
  rw [hder1.deriv, hder2.deriv]
  grind

/-- For two states sharing one Fermi level, the downward occupation factor f2(1 − f1) minus the upward factor f1(1 − f2) equals the difference in occupation f2 − f1. -/
theorem downward_sub_upward_occupation_factor (x1 x2 m f1 f2 : ℝ) (ef1 : f1 = 1 / (exp (x1 - m) + 1))
    (ef2 : f2 = 1 / (exp (x2 - m) + 1)) :
    f2 * (1 - f1) - f1 * (1 - f2) = f2 - f1 := by
  subst ef2 ef1
  ring

end OccupationFactorsAndPhotonModeDensity
